import Mathlib

/-!
# Two identities for a two-state Cooper-pair pump

A superconducting island is joined to two leads by Josephson junctions with energies E_L and E_R, whose sum E_J is held constant. Only the states with N = 0 or 1 excess Cooper pair are kept, with charging energy E_C(N − x)². Here x is the gate charge in units of the pair charge and E_C is the charging energy of one pair. The symbol s is the coupling fraction E_R/E_J, and phi is the phase difference φ between the leads. In the parameter space (z, s, φ), with z = E_C(2x − 1)/E_J, the lower level has Berry curvature (−zq, −p, sin φ)/(2r³), where p = s[s + (1 − s) cos φ], q = s(1 − cos φ), and r is the level gap divided by E_J. The theorems are algebra and calculus steps used for the Hamiltonian and for the divergence of this curvature.
-/

open Real

namespace TwoIdentitiesForATwoState

/-- For positive gate charge x, half the charging energy of the one-pair state minus half that of the zero-pair state, in units of E_C, equals −(2x − 1)/2. -/
theorem half_charging_energy_difference (x : ℝ) (hx : 0 < x) :
    ((1 - x) ^ 2 - x ^ 2) / 2 = (-(2 * x - 1)) / 2 := by
  ring

/-- For positive coupling fraction s and positive phase difference φ, the derivative of p = s[s + (1 − s) cos φ] with respect to s at fixed φ satisfies ∂p/∂s − cos φ = 2q, where q = s(1 − cos φ). -/
theorem deriv_p_sub_cos_eq_two_q (s phi q : ℝ) (hs : 0 < s) (hphi : 0 < phi) (eq : q = s * (1 - cos phi)) :
    deriv (fun s ↦ s * (s + (1 - s) * cos phi)) s - cos phi = 2 * q := by
  subst eq
  have hder : HasDerivAt (fun s ↦ s * (s + (1 - s) * cos phi)) _ s :=
    (hasDerivAt_id' _).fun_mul ((hasDerivAt_id' _).fun_add (((hasDerivAt_id' _).const_sub 1).mul_const (cos phi)))
  rw [hder.deriv]
  ring

end TwoIdentitiesForATwoState
